import Mathlib

/-!
# WLF shift factor from free volume

A polymer melt in equilibrium has occupied volume vo and free volume vf. Its viscosity η follows the Doolittle law, so ln η is b/f plus a constant, where f = vf/(vo + vf) is the fractional free volume and b the Doolittle constant. With absolute temperature T, f grows linearly: f = g + a·(T − Q), where Q is the reference temperature, g the value of f at Q, and a = df/dT. The variable x is 1/T.

This gives the WLF equation log₁₀(η(T)/η(Q)) = −c1·D/(c2 + D), with D = T − Q, c1 = b/(g·ln 10) and c2 = g/a. A second reference temperature lies s above Q. In the theorems, log is the natural logarithm.
-/

open Real

namespace WlfShiftFactorFromFreeVolume

/-- The ratio of occupied to free volume equals the reciprocal of the fractional free volume minus one. -/
theorem occupied_to_free_volume_ratio_eq_inv_fraction_sub_one (vo vf : ℝ) (hvo : 0 < vo) (hvf : 0 < vf) :
    vo / vf = 1 / (vf / (vo + vf)) - 1 := by
  field_simp
  ring

/-- Moving the reference temperature of the WLF equation up by s gives an equation of the same form. Its constants are c1·c2/(c2 + s) and c2 + s. -/
theorem wlf_form_at_higher_reference_temperature (D s c1 c2 : ℝ) (hD : 0 < D) (hs : 0 < s) (hc1 : 0 < c1) (hc2 : 0 < c2)
    (hne : c2 + s + (D - s) ≠ 0) :
    (-c1) * D / (c2 + D) + c1 * s / (c2 + s) = (-(c1 * c2 / (c2 + s))) * (D - s) / (c2 + s + (D - s)) := by
  field_simp
  ring

/-- The derivative of the Doolittle exponent b/f with respect to 1/T, taken at the reference temperature Q, equals ln 10 · c1 · Q²/c2. This is the apparent activation energy at Q divided by the gas constant. -/
theorem deriv_doolittle_exponent_at_reference_eq_wlf_expression (b g a Q : ℝ) (hb : 0 < b) (hg : 0 < g) (ha : 0 < a) (hQ : 0 < Q)
    (hne : g + a * (1 / (1 / Q) - Q) ≠ 0) (hne1 : g * log 10 ≠ 0) :
    deriv (fun x ↦ b / (g + a * (1 / x - Q))) (1 / Q) = log 10 * (b / (g * log 10)) * Q ^ 2 / (g / a) := by
  have hder : HasDerivAt (fun x ↦ b / (g + a * (1 / x - Q))) _ (1 / Q) :=
    (hasDerivAt_const _ b).fun_div (((((hasDerivAt_const _ 1).fun_div (hasDerivAt_id' _) (by positivity)).sub_const Q).const_mul a).const_add g) (by positivity)
  rw [hder.deriv]
  field_simp
  ring

end WlfShiftFactorFromFreeVolume
